import Mathlib

/-!
# One-port calibration and the reciprocity term of a network analyser

A linear network analyser measures an object through a port with fixed error coefficients p, q and r, taken here as real and positive. If the object reflects the fraction Γ of the incoming wave amplitude, the instrument reads the ratio (pΓ + q)/(rΓ + 1). A matched load (Γ = 0) therefore reads q, an open (Γ = 1) reads gO, and a short (Γ = −1) reads gS.

For reciprocity, two excitations of an object are compared at one port. In the first, wa is the amplitude of the wave entering the object and wb that of the wave leaving it; in the second, these are va and vb. All four are taken as real. The port voltage is √z₀ times the sum of the entering and leaving amplitudes, and the current into the object is their difference divided by √z₀, with z₀ the reference resistance.
-/

open Real

namespace OnePortCalibrationAndTheReciprocity

/-- The error coefficient r equals (2q − gO − gS)/(gO − gS), where q, gO and gS are the readings of load, open and short. The open and short readings are assumed to differ. -/
theorem r_from_load_open_short_readings (p q r gO gS : ℝ) (hp : 0 < p) (hq : 0 < q) (hr : 0 < r) (hne : 1 - r ≠ 0)
    (hne1 : gO - gS ≠ 0) (egO : gO = (p + q) / (1 + r)) (egS : gS = (q - p) / (1 - r)) :
    (2 * q - gO - gS) / (gO - gS) = r := by
  subst egS egO
  grind

/-- The error coefficient p equals the open reading times 1 + r, minus the load reading q. -/
theorem p_from_open_and_load_readings (p q r gO : ℝ) (hp : 0 < p) (hq : 0 < q) (hr : 0 < r) (egO : gO = (p + q) / (1 + r)) :
    gO * (1 + r) - q = p := by
  subst egO
  field_simp
  ring

/-- The readings of open and short differ by 2(p − qr)/(1 − r²). -/
theorem open_short_reading_difference (p q r gO gS : ℝ) (hp : 0 < p) (hq : 0 < q) (hr : 0 < r) (hne : 1 - r ≠ 0)
    (hne1 : 1 - r ^ 2 ≠ 0) (egO : gO = (p + q) / (1 + r)) (egS : gS = (q - p) / (1 - r)) :
    gO - gS = 2 * (p - q * r) / (1 - r ^ 2) := by
  subst egS egO
  field_simp
  ring

/-- At one port, the voltage of the first excitation times the current of the second, minus the voltage of the second times the current of the first, equals 2(wb·va − wa·vb). -/
theorem reciprocity_term_in_wave_amplitudes (wa wb va vb : ℝ) :
    (wa + wb) * (va - vb) - (va + vb) * (wa - wb) = 2 * (wb * va - wa * vb) := by
  ring

end OnePortCalibrationAndTheReciprocity
